import Mathlib

/-!
# Mott–Hubbard to charge-transfer crossover of the DFT+U gap

An oxide in DFT+U without hybridisation has a filled ligand band and filled lower and empty upper Hubbard bands. Us is the on-site repulsion, ed the unshifted d level, Ws and Wps the full d and ligand bandwidths. The ligand band has its top at ed−Ds and its centre at ed−Ds−Wps/2; the Hubbard bands are centred at ed∓Us/2. For Us>Ws the gap is the smaller of the Mott–Hubbard branch Us−Ws and the charge-transfer branch Ds+Us/2−Ws/2. The charge-transfer energy Dels runs from the ligand centre to the upper Hubbard centre. An isolated site with bare level e0 and mm d electrons has energy mm·e0+Us·mm(mm−1)/2. Generalising the double counting Us·N(N−1)/2 (N: d electrons per site) to Us·N(N−2·xs)/2 moves the upper Hubbard centre to ed+xs·Us, leaving the Mott–Hubbard branch unchanged. All parameters, including ed and e0, are taken as positive reals.
-/

open Real

namespace MottHubbardToChargeTransferCrossover

/-- The Mott–Hubbard branch minus the charge-transfer branch equals half the difference between Us and the crossover value 2·Ds + Ws. -/
theorem mott_hubbard_minus_charge_transfer_branch (Us Ws Ds : ℝ) (hUs : 0 < Us) (hWs : 0 < Ws) (hDs : 0 < Ds) :
    Us - Ws - (Ds + Us / 2 - Ws / 2) = (Us - (2 * Ds + Ws)) / 2 := by
  ring

/-- The charge-transfer branch equals 2·Ds plus half the difference between Us and the crossover value 2·Ds + Ws. -/
theorem charge_transfer_branch_measured_from_crossover (Us Ws Ds : ℝ) (hUs : 0 < Us) (hWs : 0 < Ws) (hDs : 0 < Ds) :
    Ds + Us / 2 - Ws / 2 = 2 * Ds + (Us - (2 * Ds + Ws)) / 2 := by
  ring

/-- The energy of an isolated site with mm electrons minus that with mm − 1 electrons lies Us/2 below the level e0 + (mm − 1/2)·Us. -/
theorem isolated_site_removal_level (Us e0 mm : ℝ) (hUs : 0 < Us) (he0 : 0 < e0) (hmm : 0 < mm) :
    mm * e0 + Us * mm * (mm - 1) / 2 - ((mm - 1) * e0 + Us * (mm - 1) * (mm - 1 - 1) / 2) = e0 + (mm - 1 / 2) * Us - Us / 2 := by
  ring

/-- The energy of an isolated site with mm + 1 electrons minus that with mm electrons lies Us/2 above the level e0 + (mm − 1/2)·Us. -/
theorem isolated_site_addition_level (Us e0 mm : ℝ) (hUs : 0 < Us) (he0 : 0 < e0) (hmm : 0 < mm) :
    (mm + 1) * e0 + Us * (mm + 1) * (mm + 1 - 1) / 2 - (mm * e0 + Us * mm * (mm - 1) / 2) = e0 + (mm - 1 / 2) * Us + Us / 2 := by
  ring

/-- The charge-transfer energy, measured from the centre of the ligand band to the centre of the upper Hubbard band, equals Ds + Wps/2 + Us/2. -/
theorem charge_transfer_energy_from_band_parameters (Us Ds Wps ed Dels : ℝ) (hUs : 0 < Us) (hDs : 0 < Ds) (hWps : 0 < Wps) (hed : 0 < ed)
    (eDels : Dels = ed + Us / 2 - (ed - Ds - Wps / 2)) :
    Dels = Ds + Wps / 2 + Us / 2 := by
  subst eDels
  ring

/-- The charge-transfer energy reduced by the half-widths of the d band and the ligand band equals the charge-transfer branch of the gap. -/
theorem charge_transfer_branch_eq_charge_transfer_energy_minus_half_widths (Us Ws Ds Wps ed Dels : ℝ) (hUs : 0 < Us) (hWs : 0 < Ws) (hDs : 0 < Ds) (hWps : 0 < Wps)
    (hed : 0 < ed) (eDels : Dels = ed + Us / 2 - (ed - Ds - Wps / 2)) :
    Dels - (Ws + Wps) / 2 = Ds + Us / 2 - Ws / 2 := by
  subst eDels
  ring

/-- For the generalised double counting with xs ≠ 1, the charge-transfer branch Ds + xs·Us − Ws/2 equals the Mott–Hubbard branch Us − Ws at the repulsion Us = (Ds + Ws/2)/(1 − xs). -/
theorem branches_meet_for_generalised_double_counting (Ws Ds xs : ℝ) (hWs : 0 < Ws) (hDs : 0 < Ds) (hxs : 0 < xs) (hne : 1 - xs ≠ 0) :
    Ds + xs * ((Ds + Ws / 2) / (1 - xs)) - Ws / 2 = (Ds + Ws / 2) / (1 - xs) - Ws := by
  field_simp
  ring

end MottHubbardToChargeTransferCrossover
